import Mathlib

/-!
# Rydberg ionisation in crossed fields: fluctuation size and the saddle point

A Rydberg atom ionises through strongly overlapping resonances. One channel's cross section is |d + g|², with d a constant direct amplitude and g a resonant amplitude, taken as complex Gaussian with zero mean. With d2 = |d|² and ss = ⟨|g|²⟩, the cross section has mean d2 + ss and variance ss² + 2·d2·ss.

The electron moves around a fixed, singly charged core, in an electric field F along −X and a magnetic field B along Z. In units with e²/4πε₀ = 1, its potential energy at position Xc > 0 on the X axis is −1/Xc − fs·Xc, where fs = eF. Near this potential's saddle, ws is the angular frequency ω of vibration along Z, and lam is that of the XY-plane vibration, Ω. They obey (Ω² + 2ω²)(Ω² − ω²) = ω_c²Ω², with cyclotron frequency ω_c = eB/m.
-/

open Real

namespace RydbergIonisationInCrossedFieldsFluctuation

/-- The variance ss² + 2·d2·ss of the cross section, divided by the squared mean (d2 + ss)², equals 1 − y², where y = d2/(d2 + ss) is the direct fraction. -/
theorem relative_variance_eq_one_sub_direct_fraction_sq (ss d2 : ℝ) (hss : 0 < ss) (hd2 : 0 < d2) :
    (ss ^ 2 + 2 * d2 * ss) / (d2 + ss) ^ 2 = 1 - (d2 / (d2 + ss)) ^ 2 := by
  field_simp
  ring

/-- At the saddle position Xc = 1/√fs, the derivative of the Coulomb energy −1/Xc with respect to Xc equals fs, the force of the electric field on the electron. -/
theorem coulomb_slope_at_saddle_eq_field_force (fs : ℝ) (hfs : 0 < fs) :
    deriv (fun Xc ↦ (-1) / Xc) (1 / √fs) = fs := by
  have hder : HasDerivAt (fun Xc ↦ (-1) / Xc) _ (1 / √fs) :=
    (hasDerivAt_const _ (-1)).fun_div (hasDerivAt_id' _) (by positivity)
  rw [hder.deriv]
  grind

/-- At the saddle position Xc = 1/√fs, the potential energy −1/Xc − fs·Xc equals −2√fs. -/
theorem potential_at_saddle_eq_neg_two_sqrt_field_force (fs : ℝ) (hfs : 0 < fs) :
    (-1) / (1 / √fs) - fs * (1 / √fs) = (-2) * √fs := by
  field_simp
  rw [Real.sq_sqrt (by positivity)]
  ring

/-- For positive Ω = lam and ω = ws, the expression (Ω² + 2ω²)(Ω² − ω²)/Ω² for the squared cyclotron frequency equals Ω² + ω² − 2ω⁴/Ω². -/
theorem cyclotron_frequency_sq_expression_expanded (lam ws : ℝ) (hlam : 0 < lam) (hws : 0 < ws) :
    (lam ^ 2 + 2 * ws ^ 2) * (lam ^ 2 - ws ^ 2) / lam ^ 2 = lam ^ 2 + ws ^ 2 - 2 * ws ^ 4 / lam ^ 2 := by
  field_simp
  ring

end RydbergIonisationInCrossedFieldsFluctuation
